import Mathlib

/-!
# Recombination parameters from tau-leaping variances

Electron-hole pairs in a semiconductor appear at the constant total rate g1 and recombine at the rate b1·m1²/w1, with recombination coefficient b1, pair number m1 and volume w1.

Tau-leaping simulates the linearised model in finite time steps. Here u is the relaxation rate times the step, and th is the weight of the drift at the end of the step. A deviation x becomes x′ by (1 + th·u)·x′ = (1 − (1 − th)·u)·x + noise. The noise is independent of x, and its variance is 2u times the stationary variance in continuous time.

The stationary variances of the pair number are e1 in the explicit scheme (th = 0) and i1 in the implicit scheme (th = 1). From them follow qs = (e1 − i1)/(e1 + i1), which is half the relaxation rate times the step, and vs = 2·e1·i1/(e1 + i1), the continuous-time variance, which is half the mean pair number.
-/

open Real

namespace RecombinationParametersFromTauLeapingVariances

/-- Minus the derivative of the net pair production rate with respect to the pair number is 2·b1·m1/w1. At the stationary pair number this is the relaxation rate. -/
theorem neg_deriv_net_rate_eq_relaxation_rate (b1 m1 w1 g1 : ℝ) (hb1 : 0 < b1) (hm1 : 0 < m1) (hw1 : 0 < w1) (hg1 : 0 < g1) :
    -deriv (fun m1 ↦ g1 - b1 * m1 ^ 2 / w1) m1 = 2 * b1 * m1 / w1 := by
  have hder : HasDerivAt (fun m1 ↦ g1 - b1 * m1 ^ 2 / w1) _ m1 :=
    ((((hasDerivAt_id' _).fun_pow 2).const_mul b1).div_const w1).const_sub g1
  rw [hder.deriv]
  ring

/-- In the step equation, the squared coefficient of the new deviation minus that of the old one equals u·(2 + (2·th − 1)·u). -/
theorem step_coefficients_difference_of_squares (u th : ℝ) (hu : 0 < u) (hth : 0 < th) :
    (1 + th * u) ^ 2 - (1 - (1 - th) * u) ^ 2 = u * (2 + (2 * th - 1) * u) := by
  ring

/-- The variance 1/(1 + (th − 1/2)·u), in units of the continuous-time stationary variance, satisfies the condition that a step leaves the variance unchanged. -/
theorem tau_leaping_variance_satisfies_stationarity (u th : ℝ) (hu : 0 < u) (hth : 0 < th) (hne : 1 + (th - 1 / 2) * u ≠ 0) :
    (1 - (1 - th) * u) ^ 2 / (1 + (th - 1 / 2) * u) + 2 * u = (1 + th * u) ^ 2 / (1 + (th - 1 / 2) * u) := by
  grind

/-- The relative change of qs per small relative change of the explicit variance is (1 − qs²)/(2·qs). At a fixed time step this is also the relative sensitivity of the relaxation rate. -/
theorem relaxation_rate_sensitivity_to_explicit_variance (e1 i1 qs : ℝ) (he1 : 0 < e1) (hi1 : 0 < i1) (hne : qs ≠ 0) (hne1 : 2 * qs ≠ 0)
    (eqs : qs = (e1 - i1) / (e1 + i1)) :
    e1 * deriv (fun e1 ↦ (e1 - i1) / (e1 + i1)) e1 / qs = (1 - qs ^ 2) / (2 * qs) := by
  subst eqs
  have hder : HasDerivAt (fun e1 ↦ (e1 - i1) / (e1 + i1)) _ e1 :=
    ((hasDerivAt_id' _).sub_const i1).fun_div ((hasDerivAt_id' _).add_const i1) (by positivity)
  rw [hder.deriv]
  field_simp
  ring

/-- The relative change of qs, and so of the relaxation rate at a fixed time step, per small relative change of the implicit variance is −(1 − qs²)/(2·qs). -/
theorem relaxation_rate_sensitivity_to_implicit_variance (e1 i1 qs : ℝ) (he1 : 0 < e1) (hi1 : 0 < i1) (hne : qs ≠ 0) (hne1 : 2 * qs ≠ 0)
    (eqs : qs = (e1 - i1) / (e1 + i1)) :
    i1 * deriv (fun i1 ↦ (e1 - i1) / (e1 + i1)) i1 / qs = (-(1 - qs ^ 2)) / (2 * qs) := by
  subst eqs
  have hder : HasDerivAt (fun i1 ↦ (e1 - i1) / (e1 + i1)) _ i1 :=
    ((hasDerivAt_id' _).const_sub e1).fun_div ((hasDerivAt_id' _).const_add e1) (by positivity)
  rw [hder.deriv]
  field_simp
  ring

/-- The relative change of the continuous-time variance vs, and so of the mean pair number, per small relative change of the explicit variance is (1 − qs)/2. -/
theorem unbiased_variance_sensitivity_to_explicit_variance (e1 i1 qs vs : ℝ) (he1 : 0 < e1) (hi1 : 0 < i1) (eqs : qs = (e1 - i1) / (e1 + i1))
    (evs : vs = 2 * e1 * i1 / (e1 + i1)) :
    e1 * deriv (fun e1 ↦ 2 * e1 * i1 / (e1 + i1)) e1 / vs = (1 - qs) / 2 := by
  subst evs eqs
  have hder : HasDerivAt (fun e1 ↦ 2 * e1 * i1 / (e1 + i1)) _ e1 :=
    (((hasDerivAt_id' _).const_mul 2).mul_const i1).fun_div ((hasDerivAt_id' _).add_const i1) (by positivity)
  rw [hder.deriv]
  field_simp
  ring

/-- The relative change of the continuous-time variance vs, and so of the mean pair number, per small relative change of the implicit variance is (1 + qs)/2. -/
theorem unbiased_variance_sensitivity_to_implicit_variance (e1 i1 qs vs : ℝ) (he1 : 0 < e1) (hi1 : 0 < i1) (eqs : qs = (e1 - i1) / (e1 + i1))
    (evs : vs = 2 * e1 * i1 / (e1 + i1)) :
    i1 * deriv (fun i1 ↦ 2 * e1 * i1 / (e1 + i1)) i1 / vs = (1 + qs) / 2 := by
  subst evs eqs
  have hder : HasDerivAt (fun i1 ↦ 2 * e1 * i1 / (e1 + i1)) _ i1 :=
    ((hasDerivAt_id' _).const_mul (2 * e1)).fun_div ((hasDerivAt_id' _).const_add e1) (by positivity)
  rw [hder.deriv]
  field_simp
  ring

/-- The relative change of qs/vs per small relative change of the explicit variance is (1 − qs)/(2·qs). At fixed volume and time step, the recombination coefficient is proportional to qs/vs and has the same relative sensitivity. -/
theorem recombination_coefficient_sensitivity_to_explicit_variance (e1 i1 qs vs : ℝ) (he1 : 0 < e1) (hi1 : 0 < i1) (hne : qs / vs ≠ 0) (hne1 : 2 * qs ≠ 0)
    (eqs : qs = (e1 - i1) / (e1 + i1)) (evs : vs = 2 * e1 * i1 / (e1 + i1)) :
    e1 * deriv (fun e1 ↦ (e1 - i1) / (e1 + i1) / (2 * e1 * i1 / (e1 + i1))) e1 / (qs / vs) = (1 - qs) / (2 * qs) := by
  subst evs eqs
  have hder : HasDerivAt (fun e1 ↦ (e1 - i1) / (e1 + i1) / (2 * e1 * i1 / (e1 + i1))) _ e1 :=
    (((hasDerivAt_id' _).sub_const i1).fun_div ((hasDerivAt_id' _).add_const i1) (by positivity)).fun_div ((((hasDerivAt_id' _).const_mul 2).mul_const i1).fun_div ((hasDerivAt_id' _).add_const i1) (by positivity)) (by positivity)
  rw [hder.deriv]
  field_simp
  ring

/-- The relative change of qs/vs, and so of the recombination coefficient at fixed volume and time step, per small relative change of the implicit variance is −(1 + qs)/(2·qs). -/
theorem recombination_coefficient_sensitivity_to_implicit_variance (e1 i1 qs vs : ℝ) (he1 : 0 < e1) (hi1 : 0 < i1) (hne : qs / vs ≠ 0) (hne1 : 2 * qs ≠ 0)
    (eqs : qs = (e1 - i1) / (e1 + i1)) (evs : vs = 2 * e1 * i1 / (e1 + i1)) :
    i1 * deriv (fun i1 ↦ (e1 - i1) / (e1 + i1) / (2 * e1 * i1 / (e1 + i1))) i1 / (qs / vs) = (-(1 + qs)) / (2 * qs) := by
  subst evs eqs
  have hder : HasDerivAt (fun i1 ↦ (e1 - i1) / (e1 + i1) / (2 * e1 * i1 / (e1 + i1))) _ i1 :=
    (((hasDerivAt_id' _).const_sub e1).fun_div ((hasDerivAt_id' _).const_add e1) (by positivity)).fun_div (((hasDerivAt_id' _).const_mul (2 * e1)).fun_div ((hasDerivAt_id' _).const_add e1) (by positivity)) (by positivity)
  rw [hder.deriv]
  field_simp
  ring

end RecombinationParametersFromTauLeapingVariances
